import Mathlib

/-!
# Stress profile in a glass sheet under a thin film, and uncertainties of film stress and glass modulus

A thin film of thickness tf and stress sfsym (tension positive) covers one face of a homogeneous, isotropic, linearly elastic glass sheet of thickness hh, free of external loads. Deflections are small, the stress is equibiaxial, and plane sections stay plane. Force and moment balance give the glass stress at depth z below the interface as qs·(6z/hh − 4), where qs = sfsym·tf/hh. The glass's biaxial modulus is Msym = 6·qs/(ks·hh), with ks the curvature, positive when the film side is concave. These formulas are taken as premises.

Errors are independent and propagated to first order, and hh is error-free. The standard uncertainty of qs is eq. The symbol ek is the standard uncertainty of ks in the modulus theorem and of tf in the film-stress theorem. The theorems take hh, tf, qs, ks, eq and ek positive; positive qs means a tensile film.
-/

open Real

namespace StressProfileInAGlassSheet

/-- At the interface, z = 0, the stress profile has the value −4·qs. -/
theorem stress_at_interface (hh qs : ℝ) (hhh : 0 < hh) (hqs : 0 < qs) :
    qs * (6 * 0 / hh - 4) = (-4) * qs := by
  ring

/-- At the back face, z = hh, the stress profile has the value 2·qs. -/
theorem stress_at_back_face (hh qs : ℝ) (hhh : 0 < hh) (hqs : 0 < qs) :
    qs * (6 * hh / hh - 4) = 2 * qs := by
  field_simp
  ring

/-- The stress profile is zero at the depth z = 2·hh/3, for any positive qs. -/
theorem stress_vanishes_at_two_thirds_thickness (hh qs : ℝ) (hhh : 0 < hh) (hqs : 0 < qs) :
    qs * (6 * (2 * hh / 3) / hh - 4) = 0 := by
  field_simp
  ring

/-- For the film stress sfsym = qs·hh/tf, the first-order variance from the uncertainties eq of qs and ek of the film thickness tf equals sfsym²·((eq/qs)² + (ek/tf)²). -/
theorem film_stress_relative_errors_add_in_quadrature (hh qs eq ek tf sfsym : ℝ) (hhh : 0 < hh) (hqs : 0 < qs) (heq : 0 < eq) (hek : 0 < ek)
    (htf : 0 < tf) (esfsym : sfsym = qs * hh / tf) :
    (deriv (fun qs ↦ qs * hh / tf) qs * eq) ^ 2 + (deriv (fun tf ↦ qs * hh / tf) tf * ek) ^ 2 = sfsym ^ 2 * ((eq / qs) ^ 2 + (ek / tf) ^ 2) := by
  subst esfsym
  have hder1 : HasDerivAt (fun qs ↦ qs * hh / tf) _ qs :=
    ((hasDerivAt_id' _).mul_const hh).div_const tf
  have hder2 : HasDerivAt (fun tf ↦ qs * hh / tf) _ tf :=
    (hasDerivAt_const _ (qs * hh)).fun_div (hasDerivAt_id' _) (by positivity)
  rw [hder1.deriv, hder2.deriv]
  field_simp
  ring

/-- For the biaxial modulus Msym = 6·qs/(ks·hh), the first-order variance from the uncertainties eq of qs and ek of the curvature ks equals Msym²·((eq/qs)² + (ek/ks)²). -/
theorem modulus_relative_errors_add_in_quadrature (hh qs ks eq ek Msym : ℝ) (hhh : 0 < hh) (hqs : 0 < qs) (hks : 0 < ks) (heq : 0 < eq)
    (hek : 0 < ek) (eMsym : Msym = 6 * qs / (ks * hh)) :
    (deriv (fun qs ↦ 6 * qs / (ks * hh)) qs * eq) ^ 2 + (deriv (fun ks ↦ 6 * qs / (ks * hh)) ks * ek) ^ 2 = Msym ^ 2 * ((eq / qs) ^ 2 + (ek / ks) ^ 2) := by
  subst eMsym
  have hder1 : HasDerivAt (fun qs ↦ 6 * qs / (ks * hh)) _ qs :=
    ((hasDerivAt_id' _).const_mul 6).div_const (ks * hh)
  have hder2 : HasDerivAt (fun ks ↦ 6 * qs / (ks * hh)) _ ks :=
    (hasDerivAt_const _ (6 * qs)).fun_div ((hasDerivAt_id' _).mul_const hh) (by positivity)
  rw [hder1.deriv, hder2.deriv]
  field_simp
  ring

end StressProfileInAGlassSheet
